import Mathlib

/-!
# Energy of a polar oxide film at fixed electric displacement

A uniform ferroelectric oxide film with a fixed unit cell of volume v is modelled with one polar mode. All vectors lie along the polar axis, and energies are per cell. The dimensionless amplitude x describes the ions, and p is the electronic polarisation. The total polarisation is Ptot = q x + p, where q is the spontaneous polarisation, reached at x = 1 with p = 0. The energy without a field term is EKS = w (x² − 1)² + v p² / (2 k s). Here w is the height of the barrier at x = 0 between the wells at x = −1 and x = 1, k is the vacuum permittivity and s is the electronic susceptibility. The internal field is f, and d is the electric displacement. At displacement d the energy functional is U = EKS + v (d − Ptot)² / (2 k). All quantities other than EKS and Ptot are taken as positive.
-/

open Real

namespace EnergyOfAPolarOxideFilm

/-- At the displacement k f + Ptot, subtracting v f (k f + Ptot) from the energy functional U gives the enthalpy EKS − v f Ptot minus the field term v k f² / 2. -/
theorem displacement_functional_legendre_transform (w v q k s x p f EKS Ptot : ℝ) (hw : 0 < w) (hv : 0 < v) (hq : 0 < q) (hk : 0 < k)
    (hs : 0 < s) (hx : 0 < x) (hp : 0 < p) (hf : 0 < f)
    (eEKS : EKS = w * (x ^ 2 - 1) ^ 2 + v * p ^ 2 / (2 * k * s)) (ePtot : Ptot = q * x + p) :
    w * (x ^ 2 - 1) ^ 2 + v * p ^ 2 / (2 * k * s) + v * (k * f + Ptot - (q * x + p)) ^ 2 / (2 * k) - v * f * (k * f + Ptot) = EKS - v * f * Ptot - v * k * f ^ 2 / 2 := by
  subst ePtot eEKS
  field_simp
  ring

/-- With the electronic polarisation p = s (d − q x) / (1 + s), the energy functional U at displacement d equals w (x² − 1)² + v (d − q x)² / (2 k (1 + s)). -/
theorem displacement_functional_at_relaxed_electronic_polarisation (w v q k s x d : ℝ) (hw : 0 < w) (hv : 0 < v) (hq : 0 < q) (hk : 0 < k) (hs : 0 < s)
    (hx : 0 < x) (hd : 0 < d) :
    w * (x ^ 2 - 1) ^ 2 + v * (s * (d - q * x) / (1 + s)) ^ 2 / (2 * k * s) + v * (d - (q * x + s * (d - q * x) / (1 + s))) ^ 2 / (2 * k) = w * (x ^ 2 - 1) ^ 2 + v * (d - q * x) ^ 2 / (2 * k * (1 + s)) := by
  field_simp
  ring

end EnergyOfAPolarOxideFilm
